import Mathlib

/-!
# Electron capture at a charged grain boundary in silicon

A plane grain boundary in n-type silicon traps electrons, and their charge raises a barrier against further capture. The grains are uniformly doped, no voltage is applied, and a depletion layer on each side balances the trapped charge. The barrier height is then q²·Ns²/(8·ep·D), with elementary charge q, trapped electrons per unit boundary area Ns, permittivity ep and donor density D.

Capture starts at t = 0, with m0 empty states per unit area and capture rate r0 per unit area. Losses of trapped electrons are neglected. For a fixed barrier, the captured density is m0·(1 − exp(−r0·t/m0)). For a barrier rising linearly with captured density, and with few of the empty states filled, it is log(1 + t/tv)/av. Here av is the barrier rise per unit of captured density divided by the thermal energy k_BT, and tv = 1/(av·r0).
-/

open Real

namespace ElectronCaptureAtAChargedGrain

/-- The derivative of the barrier height with respect to the trapped electron density Ns is q²·Ns/(4·ep·D). -/
theorem deriv_barrier_wrt_trapped_density (q D ep Ns : ℝ) (hq : 0 < q) (hD : 0 < D) (hep : 0 < ep) (hNs : 0 < Ns) :
    deriv (fun Ns ↦ q ^ 2 * Ns ^ 2 / (8 * ep * D)) Ns = q ^ 2 * Ns / (4 * ep * D) := by
  have hder : HasDerivAt (fun Ns ↦ q ^ 2 * Ns ^ 2 / (8 * ep * D)) _ Ns :=
    (((hasDerivAt_id' _).fun_pow 2).const_mul (q ^ 2)).div_const (8 * ep * D)
  rw [hder.deriv]
  ring

/-- The captured density for a fixed barrier satisfies the rate equation in which the capture rate is r0 times the fraction of the initially empty states that are still empty. -/
theorem fixed_barrier_density_satisfies_rate_equation (t r0 m0 : ℝ) (ht : 0 < t) (hr0 : 0 < r0) (hm0 : 0 < m0) :
    deriv (fun t ↦ m0 * (1 - exp ((-r0) * t / m0))) t = r0 * (1 - m0 * (1 - exp ((-r0) * t / m0)) / m0) := by
  have hder : HasDerivAt (fun t ↦ m0 * (1 - exp ((-r0) * t / m0))) _ t :=
    ((((hasDerivAt_id' _).const_mul (-r0)).div_const m0).exp.const_sub 1).const_mul m0
  rw [hder.deriv]
  field_simp
  ring

/-- For the logarithmic capture law, the reciprocal of the capture rate is av·(t + tv), a straight line in time. -/
theorem reciprocal_capture_rate_of_logarithmic_law (av tv t : ℝ) (hav : 0 < av) (htv : 0 < tv) (ht : 0 < t)
    (hne : deriv (fun t ↦ log (1 + t / tv) / av) t ≠ 0) :
    1 / deriv (fun t ↦ log (1 + t / tv) / av) t = av * (t + tv) := by
  have hder : HasDerivAt (fun t ↦ log (1 + t / tv) / av) _ t :=
    ((((hasDerivAt_id' _).div_const tv).const_add 1).log (by positivity)).div_const av
  rw [hder.deriv]
  field_simp
  ring

end ElectronCaptureAtAChargedGrain
